import Mathlib

/-!
# Sensitised Photoconductivity with Two Classes of Recombination Centre

Uniform light generates electron–hole pairs in a semiconductor at the rate tG per volume. They recombine through fast centres (density tN1, empty in the dark) and sensitising centres (filled in the dark). In the steady state, free carriers are few against the trapped charge. The sensitised branch, with the fast centres almost full, is taken to leading order in small κ, the sensitising-to-fast ratio of electron capture coefficients.

a2 is the electron capture coefficient of an empty sensitising centre, and te its rate of hole release to the valence band. r0 is the ratio of hole capture by the fast centres to that by the sensitising ones when the fast ones are full. vs is the empty fraction of the fast centres divided by κ, and nsens the free-electron density.

For thermal equilibrium, filled is the filled fraction of the sensitising centres; xF and x2 are the Fermi level and their level above the valence-band edge, divided by k_BT.
-/

open Real

namespace SensitisedPhotoconductivityWithTwoClassesOf

/-- The given expression for the scaled empty fraction of the fast centres satisfies the leading-order steady-state equation of the sensitised branch. -/
theorem scaled_empty_fraction_solves_leading_order_balance (tG te tN1 r0 vs : ℝ) (htG : 0 < tG) (hte : 0 < te) (htN1 : 0 < tN1) (hr0 : 0 < r0)
    (hne : 1 - r0 * te * tN1 / tG ≠ 0)
    (evs : vs = r0 * (1 + te * tN1 / tG) / (1 - r0 * te * tN1 / tG)) :
    vs - r0 = te * tN1 / tG * r0 * (vs + 1) := by
  subst evs
  grind

/-- With this scaled empty fraction, the electron density tG / (tN1 · a2 · (1 + vs)) is proportional to the generation rate minus the threshold r0 · te · tN1, with the factor 1 / ((1 + r0) · a2 · tN1). -/
theorem sensitised_electron_density_eq_excess_generation_form (tG te tN1 a2 r0 vs : ℝ) (htG : 0 < tG) (hte : 0 < te) (htN1 : 0 < tN1) (ha2 : 0 < a2)
    (hr0 : 0 < r0) (hne : 1 - r0 * te * tN1 / tG ≠ 0) (hne1 : tN1 * a2 * (1 + vs) ≠ 0)
    (evs : vs = r0 * (1 + te * tN1 / tG) / (1 - r0 * te * tN1 / tG)) :
    tG / (tN1 * a2 * (1 + vs)) = (tG - r0 * te * tN1) / ((1 + r0) * a2 * tN1) := by
  subst evs
  grind

/-- On the sensitised branch, the logarithmic slope of the electron density against the generation rate, at a fixed hole release rate, is the generation rate divided by its excess over the threshold r0 · te · tN1. -/
theorem sensitised_log_slope_eq_generation_over_excess (tG te tN1 a2 r0 nsens : ℝ) (htG : 0 < tG) (hte : 0 < te) (htN1 : 0 < tN1) (ha2 : 0 < a2)
    (hr0 : 0 < r0) (hne : nsens ≠ 0) (hne1 : tG - r0 * te * tN1 ≠ 0)
    (ensens : nsens = (tG - r0 * te * tN1) / ((1 + r0) * a2 * tN1)) :
    tG * deriv (fun tG ↦ (tG - r0 * te * tN1) / ((1 + r0) * a2 * tN1)) tG / nsens = tG / (tG - r0 * te * tN1) := by
  subst ensens
  have hder : HasDerivAt (fun tG ↦ (tG - r0 * te * tN1) / ((1 + r0) * a2 * tN1)) _ tG :=
    ((hasDerivAt_id' _).sub_const (r0 * te * tN1)).div_const ((1 + r0) * a2 * tN1)
  rw [hder.deriv]
  field_simp

/-- For equilibrium occupation with degeneracy factor one, the hole Boltzmann factor exp(−xF) times the ratio of filled to empty sensitising centres equals exp(−x2), whatever the Fermi level. -/
theorem equilibrium_hole_factor_mul_occupation_ratio (xF x2 filled : ℝ) (hxF : 0 < xF) (hx2 : 0 < x2) (hne : 1 - filled ≠ 0)
    (efilled : filled = 1 / (1 + exp (x2 - xF))) :
    exp (-xF) * filled / (1 - filled) = exp (-x2) := by
  subst efilled
  simp only [Real.exp_add, Real.exp_sub, Real.exp_neg]
  field_simp
  ring

end SensitisedPhotoconductivityWithTwoClassesOf
